import Mathlib

/-!
# Occupations and pair transfer in an antisymmetrised geminal power

An antisymmetrised geminal power distributes electron pairs over orbitals, each with a real coefficient. A configuration's weight is the product of the squared coefficients of its filled orbitals. An orbital's occupation is the probability that it holds a pair.

The first theorem has three pairs in five orbitals: a and b are the coefficients of two orbitals, and u, v, w are the squared coefficients of the others.

The second and third have two pairs in three orbitals: u, v, w are the logarithms of the squared coefficients, and a, b and 2 − a − b are the target occupations, in the same order.

The last concerns a beryllium model with two pairs in 1s, 2s and three 2p orbitals, the latter with equal squared coefficients. There sh and sk are the probabilities that 1s and 2s are empty, and sq is the probability that both pairs are in 2p orbitals.
-/

open Real

namespace OccupationsAndPairTransferInAn

/-- For two orbitals with different squared coefficients, the product of the coefficients times the occupation difference, divided by the difference of the squared coefficients, equals the pair-transfer element. Occupations and transfer element are both multiplied here by the total weight of all configurations. -/
theorem pair_transfer_from_occupation_difference (a b u v w : ℝ) (ha : 0 < a) (hb : 0 < b) (hu : 0 < u) (hv : 0 < v) (hw : 0 < w)
    (hne : a ^ 2 - b ^ 2 ≠ 0) :
    a * b * (a ^ 2 * (b ^ 2 * (u + v + w) + u * v + u * w + v * w) - b ^ 2 * (a ^ 2 * (u + v + w) + u * v + u * w + v * w)) / (a ^ 2 - b ^ 2) = a * b * (u * v + u * w + v * w) := by
  field_simp
  ring

/-- The derivative of the logarithm of the total weight with respect to u, the logarithm of the first orbital's squared coefficient, is the occupation of that orbital. -/
theorem deriv_log_total_weight_eq_occupation (u v w : ℝ) (hu : 0 < u) (hv : 0 < v) (hw : 0 < w) :
    deriv (fun u ↦ log (exp (u + v) + exp (u + w) + exp (v + w))) u = exp u * (exp v + exp w) / (exp (u + v) + exp (u + w) + exp (v + w)) := by
  have hder : HasDerivAt (fun u ↦ log (exp (u + v) + exp (u + w) + exp (v + w))) _ u :=
    ((((hasDerivAt_id' _).add_const v).exp.fun_add ((hasDerivAt_id' _).add_const w).exp).add_const (exp (v + w))).log (by positivity)
  rw [hder.deriv]
  simp only [Real.exp_add, Real.exp_sub, Real.exp_neg]
  field_simp

/-- The logarithm of the weight of the configuration with the first two orbitals filled, minus the sum of u, v and w weighted by the target occupations, is a combination of the gaps u − v and v − w. The factors are one minus the first orbital's target occupation and the third orbital's target occupation. -/
theorem log_weight_minus_target_sum_eq_gaps (a b u v w : ℝ) (ha : 0 < a) (hb : 0 < b) (hu : 0 < u) (hv : 0 < v) (hw : 0 < w) :
    u + v - (a * u + b * v + (2 - a - b) * w) = (1 - a) * (u - v) + (2 - a - b) * (v - w) := by
  ring

/-- Take the probability of one pair in 2s and one in 2p times that of one pair in 1s and one in 2p, and subtract three times the probability of filled 1s and 2s times sq. The result is the negative of a quadratic polynomial in sq with coefficients set by sh and sk. -/
theorem configuration_probability_relation_as_quadratic (sh sk sq : ℝ) (hsh : 0 < sh) (hsk : 0 < sk) (hsq : 0 < sq) :
    (sh - sq) * (sk - sq) - 3 * sq * (1 - sh - sk + sq) = -(2 * sq ^ 2 + (3 - 2 * (sh + sk)) * sq - sh * sk) := by
  ring

end OccupationsAndPairTransferInAn
